import Mathlib

/-!
# Mean square of the defect resistance in a phase-coherent metallic nanotube

A metallic carbon nanotube at small bias has ideal contacts and four unmixed channels of equal transmission T. Its resistance is (h/4e²)(1 + ρ), where ρ = (1 − T)/T is the dimensionless defect contribution. Adding a defect with ρ = d to a phase-coherent piece with ρ = r gives

ρ = r + d + 2rd − 2√(rd(1 + r)(1 + d)) cos θ.

The round-trip phase θ is assumed uniformly distributed and independent for each added defect, so the phase average of ρ² is (r + d + 2rd)² + 2r(1 + r)d(1 + d).

For independently placed defects, x = ℓ/λ is the length ℓ of the coherent piece divided by the backscattering mean free path λ, where 1/λ is the defect number per length times d. The mean is ⟨ρ⟩ = (exp(2x) − 1)/2. For many weak defects, ⟨ρ²⟩ grows with x at the rate 4⟨ρ⟩ + 6⟨ρ²⟩.
-/

open Real

namespace MeanSquareOfTheDefectResistance

/-- For a coherent piece with r > 0, the phase average of ρ² after adding one defect has derivative 4r + 6r² with respect to the defect strength d at d = 0. -/
theorem phase_averaged_square_slope_at_zero_defect_strength (r : ℝ) (hr : 0 < r) :
    deriv (fun d ↦ (r + d + 2 * r * d) ^ 2 + 2 * r * (1 + r) * d * (1 + d)) 0 = 4 * r + 6 * r ^ 2 := by
  have hder : HasDerivAt (fun d ↦ (r + d + 2 * r * d) ^ 2 + 2 * r * (1 + r) * d * (1 + d)) _ 0 :=
    ((((hasDerivAt_id' _).const_add r).fun_add ((hasDerivAt_id' _).const_mul (2 * r))).fun_pow 2).fun_add (((hasDerivAt_id' _).const_mul (2 * r * (1 + r))).fun_mul ((hasDerivAt_id' _).const_add 1))
  rw [hder.deriv]
  ring

/-- For x > 0, the expression ⟨ρ²⟩ = (exp(6x) − 3 exp(2x) + 2)/6 has derivative 4⟨ρ⟩ + 6⟨ρ²⟩ with respect to x, where ⟨ρ⟩ = (exp(2x) − 1)/2. -/
theorem mean_square_formula_satisfies_growth_equation (x : ℝ) (hx : 0 < x) :
    deriv (fun x ↦ (exp (6 * x) - 3 * exp (2 * x) + 2) / 6) x = 4 * (exp (2 * x) - 1) / 2 + 6 * (exp (6 * x) - 3 * exp (2 * x) + 2) / 6 := by
  have hder : HasDerivAt (fun x ↦ (exp (6 * x) - 3 * exp (2 * x) + 2) / 6) _ x :=
    ((((hasDerivAt_id' _).const_mul 6).exp.fun_sub (((hasDerivAt_id' _).const_mul 2).exp.const_mul 3)).add_const 2).div_const 6
  rw [hder.deriv]
  ring

end MeanSquareOfTheDefectResistance
